import Mathlib

/-!
# Steady-state hydrogen coverage in silicon growth from silane

Silicon grows from silane on a uniform surface with Nₛ sites per unit area, a fraction θ of them randomly occupied by hydrogen. Silane arrives with flux F, sticks with probability S₀ on meeting two free sites, and leaves one silicon atom and four hydrogen atoms. Each adsorbed hydrogen atom desorbs with probability k per unit time. The hydrogen balance is dθ/dt = k[a(1 − θ)² − θ], with the dimensionless ratio a = 4S₀F/(kNₛ) > 0.

In the theorems, xs is the steady-state fraction of free sites, given by hypothesis as (√(1 + 4a) − 1)/(2a), so the steady coverage is 1 − xs. Further, qs = √(1 + 4a), and y0 is the initial free fraction minus xs. The theorems are algebraic identities for these expressions.
-/

open Real

namespace SteadyStateHydrogenCoverageInSilicon

/-- The free fraction xs = (√(1 + 4a) − 1)/(2a) satisfies the steady-state hydrogen balance a·xs² = 1 − xs, in which delivery by adsorption equals removal by desorption. -/
theorem free_fraction_satisfies_steady_balance (a xs : ℝ) (ha : 0 < a) (exs : xs = (√(1 + 4 * a) - 1) / (2 * a)) :
    a * xs ^ 2 = 1 - xs := by
  subst exs
  grind

/-- The steady-state fraction of free sites equals 2/(1 + qs). -/
theorem free_fraction_eq_two_div_one_add_qs (a qs xs : ℝ) (ha : 0 < a) (eqs : qs = √(1 + 4 * a))
    (exs : xs = (√(1 + 4 * a) - 1) / (2 * a)) :
    xs = 2 / (1 + qs) := by
  subst exs eqs
  grind

/-- The steady-state hydrogen coverage 1 − xs equals (qs − 1)/(qs + 1). -/
theorem steady_coverage_closed_form (a qs xs : ℝ) (ha : 0 < a) (eqs : qs = √(1 + 4 * a))
    (exs : xs = (√(1 + 4 * a) - 1) / (2 * a)) :
    1 - xs = (qs - 1) / (qs + 1) := by
  subst exs eqs
  grind

/-- At the steady-state free fraction, the combination 1 + 2a·xs equals qs = √(1 + 4a). -/
theorem one_add_two_a_free_fraction_eq_qs (a qs xs : ℝ) (ha : 0 < a) (eqs : qs = √(1 + 4 * a))
    (exs : xs = (√(1 + 4 * a) - 1) / (2 * a)) :
    1 + 2 * a * xs = qs := by
  subst exs eqs
  field_simp
  ring

/-- For y0 > 0, the expression for the time-dependent free fraction, xs + y0·exp(−kqt)/[1 + (a·y0/q)(1 − exp(−kqt))] with q = √(1 + 4a), takes the value xs + y0 at t = 0. -/
theorem transient_free_fraction_initial_value (a k y0 xs : ℝ) (ha : 0 < a) (hk : 0 < k) (hy0 : 0 < y0)
    (hne : 1 + a * y0 / √(1 + 4 * a) * (1 - exp ((-k) * √(1 + 4 * a) * 0)) ≠ 0)
    (exs : xs = (√(1 + 4 * a) - 1) / (2 * a)) :
    (√(1 + 4 * a) - 1) / (2 * a) + y0 * exp ((-k) * √(1 + 4 * a) * 0) / (1 + a * y0 / √(1 + 4 * a) * (1 - exp ((-k) * √(1 + 4 * a) * 0))) = xs + y0 := by
  subst exs
  norm_num

/-- The ratio xs/(2 − xs), which is (1 − θ)/(1 + θ) at the steady coverage θ = 1 − xs, equals 1/qs. -/
theorem free_fraction_div_one_add_coverage_eq_inv_qs (a qs xs : ℝ) (ha : 0 < a) (hne : 2 - xs ≠ 0) (eqs : qs = √(1 + 4 * a))
    (exs : xs = (√(1 + 4 * a) - 1) / (2 * a)) :
    xs / (2 - xs) = 1 / qs := by
  subst exs eqs
  grind

end SteadyStateHydrogenCoverageInSilicon
